import Mathlib

/-!
# Surface flux on insulating cylindrical and spherical voids in a conductor

An insulating void of radius a, either a cylinder or a sphere, lies in a uniform current-carrying conductor. Atoms move only along its wall, driven by a force proportional to the local electric field. Surface energy and surface mobility are isotropic, and elastic stress is left out.

The distance from the cylinder's axis or the sphere's centre is r, and th is the angle from the direction of the remote force. The force on a wall atom has the value fw in the remote field and is fw·∇u locally, with u = (r + a²/r) cos th for the cylinder and u = (r + a³/(2r²)) cos th for the sphere.

The mobility mob is surface diffusivity times surface-layer thickness divided by kT. The fluxes j2 (cylinder) and j3 (sphere) are the volumes of atoms carried along the wall towards increasing th, per time and per length of a line across the flow.
-/

open Real

namespace SurfaceFluxOnInsulatingCylindricalAnd

/-- For the cylindrical void, the radial derivative of u is zero at the wall r = a. -/
theorem cylinder_radial_field_zero_at_wall (a th : ℝ) (ha : 0 < a) :
    deriv (fun r ↦ (r + a ^ 2 / r) * cos th) a = 0 := by
  have hder : HasDerivAt (fun r ↦ (r + a ^ 2 / r) * cos th) _ a :=
    ((hasDerivAt_id' _).fun_add ((hasDerivAt_const _ (a ^ 2)).fun_div (hasDerivAt_id' _) (by positivity))).mul_const (cos th)
  rw [hder.deriv]
  field_simp
  ring

/-- The atomic flux along the wall of the cylindrical void is j2 = −2 · mob · fw · sin th. -/
theorem cylinder_surface_flux (a mob fw th j2 : ℝ) (ha : 0 < a) (hmob : 0 < mob) (hfw : 0 < fw)
    (ej2 : j2 = mob * fw * deriv (fun th ↦ (a + a ^ 2 / a) * cos th) th / a) :
    j2 = (-2) * mob * fw * sin th := by
  subst ej2
  have hder : HasDerivAt (fun th ↦ (a + a ^ 2 / a) * cos th) _ th :=
    (hasDerivAt_id' _).cos.const_mul (a + a ^ 2 / a)
  rw [hder.deriv]
  field_simp
  ring

/-- For the spherical void, the radial derivative of u is zero at the wall r = a. -/
theorem sphere_radial_field_zero_at_wall (a th : ℝ) (ha : 0 < a) :
    deriv (fun r ↦ (r + a ^ 3 / (2 * r ^ 2)) * cos th) a = 0 := by
  have hder : HasDerivAt (fun r ↦ (r + a ^ 3 / (2 * r ^ 2)) * cos th) _ a :=
    ((hasDerivAt_id' _).fun_add ((hasDerivAt_const _ (a ^ 3)).fun_div (((hasDerivAt_id' _).fun_pow 2).const_mul 2) (by positivity))).mul_const (cos th)
  rw [hder.deriv]
  field_simp
  ring

/-- The atomic flux along the wall of the spherical void is j3 = −(3/2) · mob · fw · sin th. -/
theorem sphere_surface_flux (a mob fw th j3 : ℝ) (ha : 0 < a) (hmob : 0 < mob) (hfw : 0 < fw)
    (ej3 : j3 = mob * fw * deriv (fun th ↦ (a + a ^ 3 / (2 * a ^ 2)) * cos th) th / a) :
    j3 = (-3) * mob * fw * sin th / 2 := by
  subst ej3
  have hder : HasDerivAt (fun th ↦ (a + a ^ 3 / (2 * a ^ 2)) * cos th) _ th :=
    (hasDerivAt_id' _).cos.const_mul (a + a ^ 3 / (2 * a ^ 2))
  rw [hder.deriv]
  field_simp
  ring

end SurfaceFluxOnInsulatingCylindricalAnd
